import Mathlib

/-!
# Screening of an inserted dipole by interface states

A metal is separated from interface states on n-type GaAs by a gap of thickness g and permittivity ep. The states have constant density ds per area and energy and are in equilibrium with the metal; q > 0 is the elementary charge. Semiconductor space charge is neglected.

A fixed, neutral dipole layer in the gap adds a step U in electron energy from metal to GaAs. The resulting change in state charge opposes this step, so the barrier φ = E_c − E_F at the interface shifts by δφ = S·U. Here S = 1/(1 + x) is the screening factor and x = q²·ds·g/ep is the dimensionless screening strength.

For a dipole made of sheets with charge per area ±s, a distance a apart, with the positive sheet on the metal side, U = q·s·a/ep. All variables in the theorems are positive.
-/

open Real

namespace ScreeningOfAnInsertedDipoleBy

/-- The screening factor 1/(1 + x) exceeds its weak-screening approximation 1 − x by exactly x²/(1 + x). -/
theorem screening_factor_weak_screening_remainder (x : ℝ) (hx : 0 < x) :
    1 / (1 + x) - (1 - x) = x ^ 2 / (1 + x) := by
  field_simp
  ring

/-- The screening factor 1/(1 + x) exceeds its strong-screening approximation 1/x − 1/x² by exactly 1/(x²(1 + x)). -/
theorem screening_factor_strong_screening_remainder (x : ℝ) (hx : 0 < x) :
    1 / (1 + x) - (1 / x - 1 / x ^ 2) = 1 / (x ^ 2 * (1 + x)) := by
  field_simp
  ring

/-- The local exponent of the screening factor S = 1/(1 + x) with respect to the screening strength, x·d(ln S)/dx, equals −x/(1 + x). -/
theorem screening_factor_local_exponent (x : ℝ) (hx : 0 < x) :
    x * deriv (fun x ↦ log (1 / (1 + x))) x = (-x) / (1 + x) := by
  have hder : HasDerivAt (fun x ↦ log (1 / (1 + x))) _ x :=
    ((hasDerivAt_const _ 1).fun_div ((hasDerivAt_id' _).const_add 1) (by positivity)).log (by positivity)
  rw [hder.deriv]
  field_simp
  ring

/-- For charge sheets ±s a distance a apart, the barrier shift, given by the step q·s·a/ep divided by 1 + q²·ds·g/ep, equals q·s·a/(ep + q²·ds·g). -/
theorem barrier_shift_for_fixed_dipole_moment (a g s q ep ds : ℝ) (ha : 0 < a) (hg : 0 < g) (hs : 0 < s) (hq : 0 < q) (hep : 0 < ep)
    (hds : 0 < ds) :
    q * s * a / ep / (1 + q ^ 2 * ds * g / ep) = q * s * a / (ep + q ^ 2 * ds * g) := by
  field_simp

end ScreeningOfAnInsertedDipoleBy
